import Mathlib

/-!
# One electron in a Coulomb field: the l = 1 Mellin symbol and the DKH1 energy bound

One electron moves around a fixed point nucleus of charge Z, with coupling a = Zα. Its momentum p is in units of mc and energies are in mc², so the free energy is E = √(1+p²). In x = ln p, the Coulomb kernel of partial wave l multiplies e^(−tx), |t| < 1, by the Mellin symbol M_l(t). Taken as given are M₁(t) = (4/π) Σ 4n²/((4n²−1)(4n²−t²)), Σ 1/(4n²−1) = 1/2 and Σ t²/(4n²−t²) = 1/2 − πt/(4 tan(πt/2)), with summation index n = 1, 2, …. The kernel areas are K₀ = π/2 and K₁ = 2/π. The first-order Douglas–Kroll–Hess (DKH1) operator has Foldy–Wouthuysen weights A² = 1/2 + 1/(2E) and B² = 1/2 − 1/(2E). Its energy is at least the expectation value of E − ap(K₀A² + K₁B²). The theorems are algebraic steps in this setting.
-/

open Real

namespace OneElectronInACoulombField

/-- For positive t and n with nonzero denominators, the summand 4n²/((4n²−1)(4n²−t²)) of the l = 1 Mellin symbol equals 1/(4n²−1) − t²/(4n²−t²), all divided by 1 − t². -/
theorem mellin_l1_summand_partial_fractions (t n : ℝ) (ht : 0 < t) (hn : 0 < n) (hne : (4 * n ^ 2 - 1) * (4 * n ^ 2 - t ^ 2) ≠ 0)
    (hne1 : 1 - t ^ 2 ≠ 0) (hne2 : 4 * n ^ 2 - 1 ≠ 0) (hne3 : 4 * n ^ 2 - t ^ 2 ≠ 0) :
    4 * n ^ 2 / ((4 * n ^ 2 - 1) * (4 * n ^ 2 - t ^ 2)) = (1 / (4 * n ^ 2 - 1) - t ^ 2 / (4 * n ^ 2 - t ^ 2)) / (1 - t ^ 2) := by
  field_simp
  ring

/-- With the values 1/2 and 1/2 − πt/(4 tan(πt/2)) inserted for the two sums, 4/π times their difference divided by 1 − t² equals t/(tan(πt/2)(1 − t²)), the closed form of M₁(t). This holds for t > 0 with nonzero denominators. -/
theorem mellin_l1_summed_terms_simplify_to_cotangent_form (t : ℝ) (ht : 0 < t) (hne : 1 - t ^ 2 ≠ 0) (hne1 : 4 * tan (π * t / 2) ≠ 0)
    (hne2 : tan (π * t / 2) * (1 - t ^ 2) ≠ 0) :
    4 / π * (1 / 2 - (1 / 2 - π * t / (4 * tan (π * t / 2)))) / (1 - t ^ 2) = t / (tan (π * t / 2) * (1 - t ^ 2)) := by
  field_simp
  ring

/-- For positive momentum p and coupling a, the expression E − ap(K₀A² + K₁B²) equals E − ap(K₀ + K₁)/2 − a((K₀ − K₁)/2)p/E, where E = √(1+p²), K₀ = π/2 and K₁ = 2/π. -/
theorem dkh1_bound_expression_in_mean_and_half_difference_of_kernel_areas (p a : ℝ) (hp : 0 < p) (ha : 0 < a) :
    √(1 + p ^ 2) - a * p * (π / 2 * (1 / 2 + 1 / (2 * √(1 + p ^ 2))) + 2 / π * (1 / 2 - 1 / (2 * √(1 + p ^ 2)))) = √(1 + p ^ 2) - a * p * (π / 2 + 2 / π) / 2 - a * ((π / 2 - 2 / π) / 2) * p / √(1 + p ^ 2) := by
  ring

end OneElectronInACoulombField
